import Mathlib

/-!
# Beyond the sharp depletion edge: dipole layer and apparent doping power

A planar metal contact depletes a uniformly doped n-type semiconductor with fully ionised donors and Boltzmann electrons. Both u and v denote the band bending ψₛ at the contact divided by the thermal voltage V_T = k_BT/q.

The space charge splits into a sharp-edged block holding the same total charge and a dipole layer. In units of V_T, the block contributes f = u − 1 + exp(−u) to the band bending, and the dipole layer contributes the rest, u − f. The quantity g = 1 − exp(−u) is the fraction of donor charge left uncompensated at the contact.

The capacitance exponent is γ = −d ln C/d ln ψₛ, with C the capacitance per area. For v > 1, dropping exponential terms gives γ = v/(2(v − 1)). A sharp edge with donor density ∝ xᵐ at depth x gives γ = 1/(m + 2), so 1/γ − 2 is the apparent doping power.
-/

open Real

namespace BeyondTheSharpDepletionEdgeDipole

/-- The reduced band bending u minus the block's contribution f, which is the potential step across the dipole layer in units of V_T, equals g = 1 − exp(−u). -/
theorem dipole_layer_step_eq_one_sub_exp (u f g : ℝ) (hu : 0 < u) (ef : f = u - 1 + exp (-u)) (eg : g = 1 - exp (-u)) :
    u - f = g := by
  subst eg ef
  ring

/-- For positive reduced band bending v ≠ 1, inserting the approximate capacitance exponent γ = v/(2(v − 1)) into the apparent doping power 1/γ − 2 gives −2/v. -/
theorem apparent_doping_power_eq_neg_two_div_band_bending (v : ℝ) (hv : 0 < v) (hne : v / (2 * (v - 1)) ≠ 0) (hne1 : 2 * (v - 1) ≠ 0) :
    1 / (v / (2 * (v - 1))) - 2 = (-2) / v := by
  field_simp
  ring

end BeyondTheSharpDepletionEdgeDipole
